import Mathlib

/-!
# Metal deposition on an electrode: free energy and surface area

A metal electrode is in contact with a solution of its ions, which have charge number n. They take up n electrons each and become neutral metal. Temperature, pressure and solution composition are fixed. The chemical potentials, without electrical energy, are mub for the bulk metal, mui for the ions and mue for the electrons. f is the Faraday constant, and phim and phis are the electric potentials inside the metal and the solution. The electrode potential is phim − phis + er, where er is a constant of the reference electrode. The equilibrium potential of a flat surface is er + (mui + n·mue − mub)/(n·f).

For a curved surface, r1 and r2 are the principal radii of curvature, positive where the metal is convex towards the solution. When a small patch moves outward along its normal by a distance u, its area is multiplied by (1 + u/r1)(1 + u/r2).
-/

open Real

namespace MetalDepositionOnAnElectrodeFree

/-- The free-energy change per mole of deposited metal, without the interfacial term, equals n·f times the difference between the electrode potential and the equilibrium potential of the flat surface. -/
theorem deposition_free_energy_eq_charge_mul_potential_difference (n f mub mui mue phim phis er : ℝ) (hn : 0 < n) (hf : 0 < f) :
    mub - (mui + n * f * phis) - n * (mue - f * phim) = n * f * (phim - phis + er - (er + (mui + n * mue - mub) / (n * f))) := by
  field_simp
  ring

/-- For a patch that is convex in both principal directions, the derivative of the area factor with respect to the displacement u, taken at u = 0, is the total curvature 1/r1 + 1/r2. -/
theorem deriv_area_factor_eq_total_curvature (r1 r2 : ℝ) (hr1 : 0 < r1) (hr2 : 0 < r2) :
    deriv (fun u ↦ (1 + u / r1) * (1 + u / r2)) 0 = 1 / r1 + 1 / r2 := by
  have hder : HasDerivAt (fun u ↦ (1 + u / r1) * (1 + u / r2)) _ 0 :=
    (((hasDerivAt_id' _).div_const r1).const_add 1).fun_mul (((hasDerivAt_id' _).div_const r2).const_add 1)
  rw [hder.deriv]
  ring

end MetalDepositionOnAnElectrodeFree
